import Mathlib

/-!
# Current through a NAND string: square-law cells, conductance changes and string length

A NAND string is a leak-free series chain of square-law n-channel transistors in the triode region. A cell has gain b1, overdrive U1 (gate voltage, measured from the source line, minus threshold), source-side potential va and drain-side potential vb. At small bit-line voltage, its conductance is b1·U1, and the small-signal current is the bit-line voltage divided by the summed cell resistances.

If a group of cells holds the share w of the total resistance and its conductances are multiplied by 1 + x, the total resistance is multiplied by 1 − w + w/(1 + x).

An erased string of n equal-gain cells has one selected cell of overdrive Us and n − 1 pass cells of overdrive Up. With cc = Up/Us − 1, its small-signal current is proportional to 1/(n + cc).
-/

open Real

namespace CurrentThroughANandStringSquare

/-- The square-law current of a cell equals its gain times the overdrive reduced by the mean of its two node potentials, times the voltage drop vb − va. -/
theorem square_law_current_eq_midpoint_form (b1 U1 va vb : ℝ) (hb1 : 0 < b1) (hU1 : 0 < U1) (hva : 0 < va) (hvb : 0 < vb) :
    b1 * ((U1 - va) * (vb - va) - (vb - va) ^ 2 / 2) = b1 * (U1 - (va + vb) / 2) * (vb - va) := by
  ring

/-- Raising the conductances of a group with resistance share w by the factor 1 + x, with x > 0, changes the small-signal current by the fraction w·x/(1 + (1 − w)·x), provided the denominators are nonzero. -/
theorem relative_current_change_of_conductance_rise (x w : ℝ) (hx : 0 < x) (hw : 0 < w) (hne : 1 - w + w / (1 + x) ≠ 0)
    (hne1 : 1 + (1 - w) * x ≠ 0) :
    1 / (1 - w + w / (1 + x)) - 1 = w * x / (1 + (1 - w) * x) := by
  grind

/-- The ratio of the new to the old small-signal current has derivative w with respect to x at x = 0. -/
theorem first_order_current_response_eq_share (w : ℝ) (hw : 0 < w) (hne : 1 - w + w / (1 + 0) ≠ 0) :
    deriv (fun x ↦ 1 / (1 - w + w / (1 + x))) 0 = w := by
  have hder : HasDerivAt (fun x ↦ 1 / (1 - w + w / (1 + x))) _ 0 :=
    (hasDerivAt_const _ 1).fun_div (((hasDerivAt_const _ w).fun_div ((hasDerivAt_id' _).const_add 1) (by positivity)).const_add (1 - w)) (by positivity)
  rw [hder.deriv]
  ring

/-- For x > 0 and nonzero denominators, the first-order estimate w·x minus the exact relative change of the small-signal current equals w·(1 − w)·x²/(1 + (1 − w)·x). -/
theorem linear_estimate_minus_relative_current_change (x w : ℝ) (hx : 0 < x) (hw : 0 < w) (hne : 1 - w + w / (1 + x) ≠ 0)
    (hne1 : 1 + (1 - w) * x ≠ 0) :
    w * x - (1 / (1 - w + w / (1 + x)) - 1) = w * (1 - w) * x ^ 2 / (1 + (1 - w) * x) := by
  grind

/-- For cc > 0, the ratio (n + cc)/(2n + cc) of the small-signal currents of erased strings with 2n and n cells equals one half plus cc/(2·(2n + cc)). -/
theorem doubled_string_current_ratio_eq_half_plus_excess (n cc : ℝ) (hn : 0 < n) (hcc : 0 < cc) :
    (n + cc) / (2 * n + cc) = 1 / 2 + cc / (2 * (2 * n + cc)) := by
  field_simp
  ring

/-- The current of a cell divided by its gain, (U1 − (va + vb)/2)·(vb − va), equals the overdrive times the voltage drop minus (vb² − va²)/2. -/
theorem current_per_gain_eq_linear_drop_minus_half_difference_of_squares (U1 va vb : ℝ) (hU1 : 0 < U1) (hva : 0 < va) (hvb : 0 < vb) :
    (U1 - (va + vb) / 2) * (vb - va) = U1 * (vb - va) - (vb ^ 2 - va ^ 2) / 2 := by
  ring

end CurrentThroughANandStringSquare
